import Mathlib

/-!
# Displaced paths for the momentum distribution of a nucleus: two algebraic steps

The momentum distribution of a distinguishable nucleus of mass m at inverse temperature β follows from an open imaginary-time path of P links with end-to-end displacement x. The substitution r_j = q_j + (C − j/P)x, with any real constant C, closes the path: q_P = q_0.

The first theorem takes P = 3 and one Cartesian component: xs is x, cs is C, q0, q1, q2 are the closed path's beads, and bs is the squared length λ² = βħ²/m. The spring action is P/(2λ²) times the sum of squared links.

In a harmonic well of frequency ω, the displacement changes the potential action by a Gaussian variable. Mode k ≠ 0 contributes to its variance in proportion to (1 − t_k/4)/(t_k(t_k + ε²)). In the second theorem, ts is t_k = 4 sin²(πk/P) and es is ε = βħω/P.
-/

open Real

namespace DisplacedPathsForTheMomentumDistribution

/-- For a path of three links in one Cartesian component, the spring action of the open path r_j = q_j + (C − j/3)x equals that of the closed path q_j plus x²/(2λ²), for every C. -/
theorem three_link_open_spring_action_eq_closed_plus_displacement_term (xs cs q0 q1 q2 bs : ℝ) (hbs : 0 < bs) :
    3 / (2 * bs) * ((q1 + (cs - 1 / 3) * xs - q0 - cs * xs) ^ 2 + (q2 + (cs - 2 / 3) * xs - q1 - (cs - 1 / 3) * xs) ^ 2 + (q0 + (cs - 1) * xs - q2 - (cs - 2 / 3) * xs) ^ 2) = 3 / (2 * bs) * ((q1 - q0) ^ 2 + (q2 - q1) ^ 2 + (q0 - q2) ^ 2) + xs ^ 2 / (2 * bs) := by
  ring

/-- For positive t_k and ε, the mode term (1 − t_k/4)/(t_k(t_k + ε²)) splits into the partial fractions [1/t_k − (1 + ε²/4)/(t_k + ε²)]/ε². -/
theorem harmonic_mode_variance_term_partial_fractions (ts es : ℝ) (hts : 0 < ts) (hes : 0 < es) :
    (1 - ts / 4) / (ts * (ts + es ^ 2)) = (1 / ts - (1 + es ^ 2 / 4) / (ts + es ^ 2)) / es ^ 2 := by
  field_simp
  ring

end DisplacedPathsForTheMomentumDistribution
